import Mathlib

/-!
# Double occupation, spin susceptibility and Wilson ratio of the almost localised Fermi liquid

The half-filled Hubbard model with repulsion U and a symmetric band is treated in the Gutzwiller approximation as a Fermi liquid, metallic for u < 1. Here dd is the double-occupation probability, a the magnitude of the uncorrelated, unpolarised band energy per site, and u = U/(8a). Without polarisation, hopping is rescaled by q = 8·dd·(1−2·dd), and the energy per site is −a·q+U·dd. At spin polarisation pol, y is the shift of dd from (1−u)/4, and b is the dd-derivative of the energy's pol² coefficient at y = 0. The band-shape number is pbig = 4N(0)a, with N(0) the Fermi-level density of states per site and spin; rectangular bands have pbig = 1. With AA = 1−1/(1+u)², the following are taken as given: the Landau parameter F₀ᵃ = −pbig·AA, the mass enhancement m*/m = 1/(1−u²), the Wilson ratio 1/(1+F₀ᵃ), and the spin-susceptibility enhancement (m*/m)/(1+F₀ᵃ).
-/

open Real

namespace DoubleOccupationSpinSusceptibilityAndWilson

/-- The energy per site of the unpolarised state equals −a(1−u)² plus 16a times the square of the deviation of the double occupation from (1−u)/4. -/
theorem unpolarised_energy_completed_square (dd u a : ℝ) (hdd : 0 < dd) (hu : 0 < u) (ha : 0 < a) :
    (-8) * a * dd * (1 - 2 * dd) + 8 * a * u * dd = (-a) * (1 - u) ^ 2 + 16 * a * (dd - (1 - u) / 4) ^ 2 := by
  ring

/-- The derivative of the unpolarised energy with respect to the double occupation vanishes at dd = (1−u)/4. -/
theorem unpolarised_energy_stationary_in_double_occupation (u a : ℝ) (hu : 0 < u) (ha : 0 < a) :
    deriv (fun dd ↦ (-8) * a * dd * (1 - 2 * dd) + 8 * a * u * dd) ((1 - u) / 4) = 0 := by
  have hder : HasDerivAt (fun dd ↦ (-8) * a * dd * (1 - 2 * dd) + 8 * a * u * dd) _ ((1 - u) / 4) :=
    (((hasDerivAt_id' _).const_mul ((-8) * a)).fun_mul (((hasDerivAt_id' _).const_mul 2).const_sub 1)).fun_add ((hasDerivAt_id' _).const_mul (8 * a * u))
  rw [hder.deriv]
  ring

/-- At the double occupation dd = (1−u)/4, the hopping factor of the unpolarised state equals 1−u². -/
theorem hopping_factor_at_stationary_double_occupation (u : ℝ) (hu : 0 < u) :
    8 * ((1 - u) / 4) * (1 - 2 * ((1 - u) / 4)) = 1 - u ^ 2 := by
  ring

/-- For positive a, b and pol, the leading energy change 16a·y² + b·y·pol² due to a shift y of the double occupation is stationary at y = −b·pol²/(32a). -/
theorem relaxation_energy_stationary_at_quadratic_shift (pol a b : ℝ) (hpol : 0 < pol) (ha : 0 < a) (hb : 0 < b) :
    deriv (fun y ↦ 16 * a * y ^ 2 + b * y * pol ^ 2) ((-b) * pol ^ 2 / (32 * a)) = 0 := by
  have hder : HasDerivAt (fun y ↦ 16 * a * y ^ 2 + b * y * pol ^ 2) _ ((-b) * pol ^ 2 / (32 * a)) :=
    (((hasDerivAt_id' _).fun_pow 2).const_mul (16 * a)).fun_add (((hasDerivAt_id' _).const_mul b).mul_const (pol ^ 2))
  rw [hder.deriv]
  grind

/-- For positive a, b and pol, the energy change 16a·y² + b·y·pol² at the shift y = −b·pol²/(32a) equals −b²·pol⁴/(64a), which is of fourth order in the polarisation. -/
theorem relaxation_energy_quartic_in_polarisation (pol a b : ℝ) (hpol : 0 < pol) (ha : 0 < a) (hb : 0 < b) :
    16 * a * ((-b) * pol ^ 2 / (32 * a)) ^ 2 + b * ((-b) * pol ^ 2 / (32 * a)) * pol ^ 2 = (-b ^ 2) * pol ^ 4 / (64 * a) := by
  field_simp
  ring

/-- For a band-shape number pbig > 1, the expression for the spin stiffness, 1+F₀ᵃ = 1 − pbig·(1−1/(1+u)²), vanishes at u = √(pbig/(pbig−1)) − 1. -/
theorem spin_stiffness_vanishes_at_ferromagnetic_threshold (pbig : ℝ) (hpbig : 0 < pbig) (hne : (1 + (√(pbig / (pbig - 1)) - 1)) ^ 2 ≠ 0)
    (hne1 : pbig - 1 ≠ 0) :
    1 - pbig * (1 - 1 / (1 + (√(pbig / (pbig - 1)) - 1)) ^ 2) = 0 := by
  grind

/-- For a rectangular band, the Wilson ratio 1/(1−AA) equals (1+u)². -/
theorem rectangular_band_wilson_ratio (u AA : ℝ) (hu : 0 < u) (hne : 1 - AA ≠ 0) (eAA : AA = 1 - 1 / (1 + u) ^ 2) :
    1 / (1 - AA) = (1 + u) ^ 2 := by
  subst eAA
  field_simp
  ring

/-- For a rectangular band and u ≠ 1, the expression 1/((1−u²)(1−AA)) for the spin susceptibility relative to its non-interacting value equals (1+u)/(1−u). -/
theorem rectangular_band_susceptibility_enhancement (u AA : ℝ) (hu : 0 < u) (hne : (1 - u ^ 2) * (1 - AA) ≠ 0) (hne1 : 1 - u ≠ 0)
    (eAA : AA = 1 - 1 / (1 + u) ^ 2) :
    1 / ((1 - u ^ 2) * (1 - AA)) = (1 + u) / (1 - u) := by
  subst eAA
  grind

end DoubleOccupationSpinSusceptibilityAndWilson
